import Mathlib

/-!
# Electron quasi-Fermi potential at a diode contact with finite exchange velocity

In a forward-biased diode, electrons diffuse through a uniformly doped p region of width W under weak injection, with diffusion coefficient D, lifetime τ and diffusion length L = √(Dτ). The contact exchanges electrons at velocity S. The hole quasi-Fermi potential equals the applied voltage V throughout the region; the electron one is zero at the depletion edge.

Lengths are in units of L and potentials in units of the thermal voltage V_T. The position x runs from the depletion edge, x = 0, to the contact, x = z, with z = W/L. Further, s = SL/D, ep = 1/s = D/(SL), bb = V/V_T, g = exp(V/V_T) − 1 and k = cosh z + s·sinh z − 1. The excess electron density, (cosh(z − x) + s·sinh(z − x))/(cosh z + s·sinh z), is relative to its value at the depletion edge.
-/

open Real

namespace ElectronQuasiFermiPotentialAtA

/-- The expression for the relative excess electron density equals 1 at the depletion edge. -/
theorem relative_excess_density_at_depletion_edge_eq_one (s z : ℝ) (hs : 0 < s) (hz : 0 < z) :
    (cosh (z - 0) + s * sinh (z - 0)) / (cosh z + s * sinh z) = 1 := by
  field_simp
  ring

/-- At the contact, the derivative of the relative excess electron density with respect to x equals −s times that density. -/
theorem excess_density_satisfies_contact_exchange_condition (s z : ℝ) (hs : 0 < s) (hz : 0 < z) :
    deriv (fun x ↦ (cosh (z - x) + s * sinh (z - x)) / (cosh z + s * sinh z)) z = (-s) * ((cosh (z - z) + s * sinh (z - z)) / (cosh z + s * sinh z)) := by
  have hder : HasDerivAt (fun x ↦ (cosh (z - x) + s * sinh (z - x)) / (cosh z + s * sinh z)) _ z :=
    (((hasDerivAt_id' _).const_sub z).cosh.fun_add (((hasDerivAt_id' _).const_sub z).sinh.const_mul s)).div_const (cosh z + s * sinh z)
  rw [hder.deriv]
  simp
  ring

/-- The gap between the applied voltage and the electron quasi-Fermi potential at the contact, in units of V_T, has the derivative g / sinh z with respect to ep at ep = 0. -/
theorem deriv_potential_gap_at_zero_inverse_exchange_velocity (z g : ℝ) (hz : 0 < z) (hg : 0 < g) (hne : 0 * cosh z + sinh z ≠ 0) :
    deriv (fun ep ↦ log (1 + g * ep / (ep * cosh z + sinh z))) 0 = g / sinh z := by
  have hder : HasDerivAt (fun ep ↦ log (1 + g * ep / (ep * cosh z + sinh z))) _ 0 :=
    ((((hasDerivAt_id' _).const_mul g).fun_div (((hasDerivAt_id' _).mul_const (cosh z)).add_const (sinh z)) (by positivity)).const_add 1).log (by positivity)
  rw [hder.deriv]
  field_simp
  ring

/-- The derivative of the electron quasi-Fermi potential at the contact with respect to the applied voltage, both in units of V_T, is k / (k + exp(bb)) at fixed k. -/
theorem deriv_contact_electron_potential_wrt_bias (k bb : ℝ) (hk : 0 < k) (hbb : 0 < bb) :
    deriv (fun bb ↦ -log (1 / (1 + k) + k / (1 + k) * exp (-bb))) bb = k / (k + exp bb) := by
  have hder : HasDerivAt (fun bb ↦ -log (1 / (1 + k) + k / (1 + k) * exp (-bb))) _ bb :=
    ((((hasDerivAt_id' _).fun_neg.exp.const_mul (k / (1 + k))).const_add (1 / (1 + k))).log (by positivity)).fun_neg
  rw [hder.deriv]
  simp only [Real.exp_add, Real.exp_sub, Real.exp_neg]
  field_simp
  ring

end ElectronQuasiFermiPotentialAtA
